import Mathlib

/-!
# Splitting wafer yields by tool: squared-error identities for three tools

A regression tree for wafer yield splits a node by the tool that processed each wafer, and each side of the split predicts one constant under squared error. Here the node has three tools a, b and c. Their wafer counts are wa, wb and wc, taken as positive real numbers, and their mean yields are xa, xb and xc. The split puts a and b on one side and c on the other. xab is the mean yield of all wafers of a and b, xm is the mean yield of all wafers in the node, and cc is an arbitrary constant. In sq_dist_difference_eq_midpoint_form, xa and xb are instead the mean yields of the two sides of a split, and xc is the mean yield of any one tool.
-/

open Real

namespace SplittingWaferYieldsByToolSquared

/-- The wafer-weighted sum of squared deviations of the three tool means from a constant cc equals the same sum taken from the node mean xm, plus the total wafer count times (xm − cc)². -/
theorem sum_sq_dev_from_const_eq_sum_sq_dev_from_mean_add (wa wb wc xa xb xc cc xm : ℝ) (hwa : 0 < wa) (hwb : 0 < wb) (hwc : 0 < wc)
    (exm : xm = (wa * xa + wb * xb + wc * xc) / (wa + wb + wc)) :
    wa * (xa - cc) ^ 2 + wb * (xb - cc) ^ 2 + wc * (xc - cc) ^ 2 = wa * (xa - xm) ^ 2 + wb * (xb - xm) ^ 2 + wc * (xc - xm) ^ 2 + (wa + wb + wc) * (xm - cc) ^ 2 := by
  subst exm
  field_simp
  ring

/-- The mean yield of tools a and b together, minus the mean yield of a, equals b's share of their wafers times xb − xa. -/
theorem pooled_mean_sub_tool_mean (wa wb xa xb xab : ℝ) (hwa : 0 < wa) (hwb : 0 < wb)
    (exab : xab = (wa * xa + wb * xb) / (wa + wb)) :
    xab - xa = wb / (wa + wb) * (xb - xa) := by
  subst exab
  field_simp
  ring

/-- Take the wafer-weighted sum of squared deviations of the tool means from xm before the split, and from the mean of each tool's own side after it. The split lowers this sum by the product of the two sides' wafer counts, divided by the total count, times the squared difference of the two sides' mean yields. -/
theorem split_reduction_of_sq_dev_eq_weighted_sq_mean_difference (wa wb wc xa xb xc xab xm : ℝ) (hwa : 0 < wa) (hwb : 0 < wb) (hwc : 0 < wc)
    (exab : xab = (wa * xa + wb * xb) / (wa + wb))
    (exm : xm = (wa * xa + wb * xb + wc * xc) / (wa + wb + wc)) :
    wa * (xa - xm) ^ 2 + wb * (xb - xm) ^ 2 + wc * (xc - xm) ^ 2 - wa * (xa - xab) ^ 2 - wb * (xb - xab) ^ 2 = (wa + wb) * wc / (wa + wb + wc) * (xab - xc) ^ 2 := by
  subst exm exab
  field_simp
  ring

/-- The squared distance of a tool's mean yield xc from the side mean xb, minus its squared distance from the side mean xa, equals 2(xb − xa) times the midpoint of the two side means minus xc. -/
theorem sq_dist_difference_eq_midpoint_form (xa xb xc : ℝ) :
    (xc - xb) ^ 2 - (xc - xa) ^ 2 = 2 * (xb - xa) * ((xa + xb) / 2 - xc) := by
  ring

/-- Square the wafer-weighted sum of the deviations of xa and xb from the node mean, multiply by the total wafer count and divide by the product of the two sides' wafer counts. The result equals that product divided by the total count, times the squared difference of the two sides' mean yields. -/
theorem split_gain_from_sum_of_deviations (wa wb wc xa xb xc xab xm : ℝ) (hwa : 0 < wa) (hwb : 0 < wb) (hwc : 0 < wc)
    (exab : xab = (wa * xa + wb * xb) / (wa + wb))
    (exm : xm = (wa * xa + wb * xb + wc * xc) / (wa + wb + wc)) :
    (wa + wb + wc) * (wa * (xa - xm) + wb * (xb - xm)) ^ 2 / ((wa + wb) * wc) = (wa + wb) * wc / (wa + wb + wc) * (xab - xc) ^ 2 := by
  subst exm exab
  field_simp
  ring

end SplittingWaferYieldsByToolSquared
